import Mathlib

/-!
# Overlap of two Fermi spheres in the exchange energy of the electron gas

In a uniform, spin-unpolarised electron gas in three dimensions, the exchange energy is an integral over two wave vectors k and k′, both inside the Fermi sphere of radius kF. When the difference vector q = k − k′ is held fixed in both length and direction, k ranges over the overlap of two spheres of radius kF whose centres are a distance |q| apart. The variable y = |q|/(2kF) is this distance divided by the diameter. For y ≤ 1 the overlap consists of two spherical caps of height h = kF(1 − y), each taken to have volume πh²(kF − h/3). The overlap volume divided by the volume (4π/3)kF³ of one sphere is called W(y). The theorems are polynomial identities stated for y > 0. Their expressions describe the overlap for y ≤ 1; for y > 1 it is empty.
-/

open Real

namespace OverlapOfTwoFermiSpheresIn

/-- In units of kF³, the expression 2π(1 − y)²(3 − (1 − y))/3 for the volume of the two caps equals the Fermi sphere volume 4π/3 times 1 − 3y/2 + y³/2. -/
theorem two_cap_volume_eq_sphere_volume_mul_cubic (y : ℝ) (hy : 0 < y) :
    2 * π * (1 - y) ^ 2 * (3 - (1 - y)) / 3 = 4 * π / 3 * (1 - 3 * y / 2 + y ^ 3 / 2) := by
  ring

/-- The factored form (1 − y)²(2 + y)/2 of the overlap fraction W(y) equals the expanded form 1 − 3y/2 + y³/2. -/
theorem overlap_fraction_factored_eq_expanded (y : ℝ) (hy : 0 < y) :
    (1 - y) ^ 2 * (2 + y) / 2 = 1 - 3 * y / 2 + y ^ 3 / 2 := by
  ring

end OverlapOfTwoFermiSpheresIn
